import Mathlib

/-!
# Saturation front in a cross-flow atomic layer deposition reactor

Gas in plug flow (speed us, no axial diffusion) carries precursor at inlet concentration cs over initially bare walls with Ns sites per area and reactive area ss per gas volume. Sites fill irreversibly at the rate ks·c·(1−θ) per area, where c is the concentration, θ the coverage, and ks the bare-wall sticking probability times a quarter of the mean thermal speed.

At distance x from the inlet and time t, the scaled variables are Xs = x/lams and taus = (t−x/us)/tss, with decay length lams = us/(ss·ks) and saturation time constant tss = Ns/(ks·cs). For taus ≥ 0, the coverage is ths = (exp(taus)−1)/D and c/cs is Cs = exp(taus)/D, where D = exp(taus)+exp(Xs)−1. Both approach the logistic profile named wave, moving at the front speed vs = us·cs/(cs+ss·Ns). After a pulse of duration Y·tss, thXY is the final coverage at distance X·lams.
-/

open Real

namespace SaturationFrontInACrossFlow

/-- Wherever their denominator is nonzero, the closed-form coverage ths and scaled concentration Cs satisfy the site-filling equation Ns·∂ths/∂t = ks·cs·Cs·(1 − ths) at fixed x. -/
theorem coverage_satisfies_site_filling_equation (x t us ks cs Ns ss lams Xs tss taus Cs ths : ℝ) (hx : 0 < x) (ht : 0 < t) (hus : 0 < us)
    (hks : 0 < ks) (hcs : 0 < cs) (hNs : 0 < Ns) (hss : 0 < ss)
    (hne : exp taus + exp Xs - 1 ≠ 0)
    (hne1 : exp ((t - x / us) / (Ns / (ks * cs))) + exp (x / (us / (ss * ks))) - 1 ≠ 0)
    (elams : lams = us / (ss * ks)) (eXs : Xs = x / lams) (etss : tss = Ns / (ks * cs))
    (etaus : taus = (t - x / us) / tss) (eCs : Cs = exp taus / (exp taus + exp Xs - 1))
    (eths : ths = (exp taus - 1) / (exp taus + exp Xs - 1)) :
    Ns * deriv (fun t ↦ (exp ((t - x / us) / (Ns / (ks * cs))) - 1) / (exp ((t - x / us) / (Ns / (ks * cs))) + exp (x / (us / (ss * ks))) - 1)) t = ks * cs * Cs * (1 - ths) := by
  subst eths eCs etaus etss eXs elams
  have hder : HasDerivAt (fun t ↦ (exp ((t - x / us) / (Ns / (ks * cs))) - 1) / (exp ((t - x / us) / (Ns / (ks * cs))) + exp (x / (us / (ss * ks))) - 1)) _ t :=
    ((((hasDerivAt_id' _).sub_const (x / us)).div_const (Ns / (ks * cs))).exp.sub_const 1).fun_div (((((hasDerivAt_id' _).sub_const (x / us)).div_const (Ns / (ks * cs))).exp.add_const (exp (x / (us / (ss * ks))))).sub_const 1) hne1
  rw [hder.deriv]
  grind

/-- At the inlet x = 0, the closed-form scaled concentration c/cs equals 1 for t > 0. -/
theorem scaled_concentration_is_one_at_inlet (t us ks cs Ns ss : ℝ) (ht : 0 < t) (hus : 0 < us) (hks : 0 < ks) (hcs : 0 < cs)
    (hNs : 0 < Ns) (hss : 0 < ss)
    (hne : exp ((t - 0 / us) / (Ns / (ks * cs))) + exp (0 / (us / (ss * ks))) - 1 ≠ 0) :
    exp ((t - 0 / us) / (Ns / (ks * cs))) / (exp ((t - 0 / us) / (Ns / (ks * cs))) + exp (0 / (us / (ss * ks))) - 1) = 1 := by
  norm_num

/-- The distance us·tss that the gas travels in one saturation time constant, divided by the decay length lams, equals the ratio of the wall capacity ss·Ns to the inlet concentration cs. -/
theorem scale_ratio_eq_wall_capacity_over_inlet_concentration (us ks cs Ns ss lams tss : ℝ) (hus : 0 < us) (hks : 0 < ks) (hcs : 0 < cs) (hNs : 0 < Ns)
    (hss : 0 < ss) (elams : lams = us / (ss * ks)) (etss : tss = Ns / (ks * cs)) :
    us * tss / lams = ss * Ns / cs := by
  subst etss elams
  field_simp

/-- The difference Xs − taus equals x − vs·t, the position in a frame moving at the front speed, divided by the length vs·tss. -/
theorem scaled_position_minus_scaled_time_eq_comoving_coordinate (x t us ks cs Ns ss lams Xs tss taus vs : ℝ) (hx : 0 < x) (ht : 0 < t) (hus : 0 < us)
    (hks : 0 < ks) (hcs : 0 < cs) (hNs : 0 < Ns) (hss : 0 < ss)
    (elams : lams = us / (ss * ks)) (eXs : Xs = x / lams) (etss : tss = Ns / (ks * cs))
    (etaus : taus = (t - x / us) / tss) (evs : vs = us * cs / (cs + ss * Ns)) :
    Xs - taus = (x - vs * t) / (vs * tss) := by
  subst evs etaus etss eXs elams
  field_simp
  ring

/-- The profile wave = 1/(1 + exp((x − vs·t)/(vs·tss))), taken as both coverage and scaled concentration, satisfies the site-filling equation Ns·∂wave/∂t = ks·cs·wave·(1 − wave) at fixed x. -/
theorem travelling_front_satisfies_site_filling_equation (x t us ks cs Ns ss tss vs wave : ℝ) (hx : 0 < x) (ht : 0 < t) (hus : 0 < us)
    (hks : 0 < ks) (hcs : 0 < cs) (hNs : 0 < Ns) (hss : 0 < ss) (etss : tss = Ns / (ks * cs))
    (evs : vs = us * cs / (cs + ss * Ns))
    (ewave : wave = 1 / (1 + exp ((x - vs * t) / (vs * tss)))) :
    Ns * deriv (fun t ↦ 1 / (1 + exp ((x - us * cs / (cs + ss * Ns) * t) / (us * cs / (cs + ss * Ns) * (Ns / (ks * cs)))))) t = ks * cs * wave * (1 - wave) := by
  subst ewave evs etss
  have hder : HasDerivAt (fun t ↦ 1 / (1 + exp ((x - us * cs / (cs + ss * Ns) * t) / (us * cs / (cs + ss * Ns) * (Ns / (ks * cs)))))) _ t :=
    (hasDerivAt_const _ 1).fun_div (((((hasDerivAt_id' _).const_mul (us * cs / (cs + ss * Ns))).const_sub x).div_const (us * cs / (cs + ss * Ns) * (Ns / (ks * cs)))).exp.const_add 1) (by positivity)
  rw [hder.deriv]
  field_simp
  ring

/-- The time tss·x/lams, which is the pulse length for coating a distance x with a sharp front, equals the front's travel time x/vs minus the gas transit time x/us. -/
theorem sharp_front_pulse_eq_front_time_minus_gas_time (x us ks cs Ns ss lams tss vs : ℝ) (hx : 0 < x) (hus : 0 < us) (hks : 0 < ks)
    (hcs : 0 < cs) (hNs : 0 < Ns) (hss : 0 < ss) (elams : lams = us / (ss * ks))
    (etss : tss = Ns / (ks * cs)) (evs : vs = us * cs / (cs + ss * Ns)) :
    tss * x / lams = x / vs - x / us := by
  subst evs etss elams
  field_simp
  ring

/-- The final coverage thXY = (exp(Y) − 1)/(exp(Y) + exp(X) − 1) equals 1 minus the derivative of ln(exp(Y) + exp(X) − 1) with respect to the scaled distance X, at fixed scaled pulse length Y. -/
theorem final_coverage_eq_one_sub_log_derivative (X Y thXY : ℝ) (hX : 0 < X) (hY : 0 < Y) (hne : exp Y + exp X - 1 ≠ 0)
    (ethXY : thXY = (exp Y - 1) / (exp Y + exp X - 1)) :
    thXY = 1 - deriv (fun X ↦ log (exp Y + exp X - 1)) X := by
  subst ethXY
  have hder : HasDerivAt (fun X ↦ log (exp Y + exp X - 1)) _ X :=
    (((hasDerivAt_id' _).exp.const_add (exp Y)).sub_const 1).log hne
  rw [hder.deriv]
  field_simp
  ring

end SaturationFrontInACrossFlow
